import Mathlib

/-!
# Lateral spreading of an avalanche in a single-photon avalanche diode

An avalanche starts in a small spot of a single-photon avalanche diode and spreads sideways through the multiplication layer, taken as an unbounded, uniform plane. Carriers diffuse with the constant lateral diffusion coefficient D and multiply at the net rate g · (1 − u) per carrier, where u is the carrier density divided by its saturation value and g is the rate at low density. The symbols s and v are two values of u.

At time t = 0 all carriers lie within the radius a of the spot's centre. At a distance r > a from this centre, u is then at most a time-independent factor times exp(g · t − (r − a)² / (4 · D · t)) / t. The logarithm of this upper bound is, up to a constant, g · t − log t − (r − a)² / (4 · D · t).
-/

open Real

namespace LateralSpreadingOfAnAvalancheIn

/-- The difference between the growth terms at the relative densities s and v equals the density difference times the per-carrier rate at s, plus v times the difference of the two per-carrier rates. -/
theorem growth_term_difference_split (g s v : ℝ) (hg : 0 < g) (hs : 0 < s) (hv : 0 < v) :
    s * g * (1 - s) - v * g * (1 - v) = (s - v) * g * (1 - s) + v * (g * (1 - s) - g * (1 - v)) := by
  ring

/-- At a fixed distance r, the time derivative of the logarithm of the upper bound on the relative density is g + ((r − a)² / (4D) − t) / t². -/
theorem deriv_log_density_bound (t r D g a : ℝ) (ht : 0 < t) (hr : 0 < r) (hD : 0 < D) (hg : 0 < g) (ha : 0 < a) :
    deriv (fun t ↦ g * t - log t - (r - a) ^ 2 / (4 * D * t)) t = g + ((r - a) ^ 2 / (4 * D) - t) / t ^ 2 := by
  have hder : HasDerivAt (fun t ↦ g * t - log t - (r - a) ^ 2 / (4 * D * t)) _ t :=
    (((hasDerivAt_id' _).const_mul g).fun_sub ((hasDerivAt_id' _).log (by positivity))).fun_sub ((hasDerivAt_const _ ((r - a) ^ 2)).fun_div ((hasDerivAt_id' _).const_mul (4 * D)) (by positivity))
  rw [hder.deriv]
  field_simp
  ring

end LateralSpreadingOfAnAvalancheIn
